import Mathlib

/-!
# Ring counts and the Euler characteristic of a closed sp² carbon net

An sp² carbon net covers a closed, connected, orientable surface. Each atom has three bonds, each bond borders two rings, and each ring bounds a disc. With V atoms, E bonds and F rings, the Euler characteristic is χ = V − E + F. Three bonds per atom give E = 3V/2. The sum of all ring sizes equals 2E, and hence 3V, so the sum of (6 − n) over all rings, n being the ring size, is 6F − 2E. A model carbon torus is taken to have 12 pentagons, 12 heptagons and hexagons elsewhere.

In the theorems, nat is the number of atoms V, chi is the Euler characteristic χ, and n6 is the number of hexagons. All three are treated as real numbers.
-/

open Real

namespace RingCountsAndTheEulerCharacteristic

/-- For a net with a positive number of atoms nat and positive Euler characteristic chi, the bond count E = 3·nat/2 and the ring count F = chi + E − nat satisfy 6F − 2E = 6·chi. -/
theorem six_rings_minus_two_bonds_eq_six_chi (nat chi : ℝ) (hnat : 0 < nat) (hchi : 0 < chi) :
    6 * (chi + 3 * nat / 2 - nat) - 2 * (3 * nat / 2) = 6 * chi := by
  ring

/-- For a net of 12 pentagons and n6 > 0 hexagons, with atoms and bonds counted as a third and a half of the sum of ring sizes, V − E + F equals (6 − 5)·12/6, that is 2, whatever the number of hexagons. -/
theorem euler_characteristic_of_twelve_pentagon_net (n6 : ℝ) (hn6 : 0 < n6) :
    (5 * 12 + 6 * n6) / 3 - (5 * 12 + 6 * n6) / 2 + (12 + n6) = (6 - 5) * 12 / 6 := by
  ring

/-- For a net of 12 pentagons, 12 heptagons and n6 > 0 hexagons, the number of atoms, counted as a third of the sum of ring sizes, is twice the number of rings, 24 + n6. -/
theorem model_torus_has_twice_as_many_atoms_as_rings (n6 : ℝ) (hn6 : 0 < n6) :
    (5 * 12 + 7 * 12 + 6 * n6) / 3 = 2 * (24 + n6) := by
  ring

end RingCountsAndTheEulerCharacteristic
